import Mathlib

/-!
# Angular strain of a Ge₂O₂ ring with harmonic corners

A Ge₂O₂ ring is modelled as a planar rhombus, so its Ge–O–Ge and O–Ge–O angles sum to π. The strain sums (k/2)(angle − ideal)² over the four corners, with force constant k equal to q at oxygen and p at germanium. Angles are in radians: a and b are the ideal Ge–O–Ge and O–Ge–O angles, and d is the mismatch a+b−π. In the theorem containing d, x is each oxygen corner's closing (a minus the Ge–O–Ge angle); elsewhere x is the Ge–O–Ge angle itself.

For a folded ring with four equal sides, m1 and n1 are the half-diagonals, z1 is the distance between the diagonals' midpoints, and s2 is the squared side length. The corner angles at the ends of the diagonals of lengths 2·m1 and 2·n1 have cosines cosA and cosB, respectively.
-/

open Real

namespace AngularStrainOfAGeO

/-- When the oxygen corners close by x and the germanium corners by d − x, the strain q·x² + p·(d − x)² equals (p + q)·(x − p·d/(p + q))² plus the term p·q·d²/(p + q), which is independent of x. -/
theorem strain_completed_square_in_oxygen_closing (x p q d : ℝ) (hx : 0 < x) (hp : 0 < p) (hq : 0 < q) (hd : 0 < d) :
    q * x ^ 2 + p * (d - x) ^ 2 = (p + q) * (x - p * d / (p + q)) ^ 2 + p * q * d ^ 2 / (p + q) := by
  field_simp
  ring

/-- The derivative of the planar ring's strain with respect to the Ge–O–Ge angle x is 2(p + q) times the difference between x and the weighted mean (q·a + p·(π − b))/(p + q). -/
theorem strain_derivative_wrt_oxygen_angle (x a b p q : ℝ) (hx : 0 < x) (ha : 0 < a) (hb : 0 < b) (hp : 0 < p) (hq : 0 < q) :
    deriv (fun x ↦ q * (a - x) ^ 2 + p * (b - (π - x)) ^ 2) x = 2 * (p + q) * (x - (q * a + p * (π - b)) / (p + q)) := by
  have hder : HasDerivAt (fun x ↦ q * (a - x) ^ 2 + p * (b - (π - x)) ^ 2) _ x :=
    ((((hasDerivAt_id' _).const_sub a).fun_pow 2).const_mul q).fun_add (((((hasDerivAt_id' _).const_sub π).const_sub b).fun_pow 2).const_mul p)
  rw [hder.deriv]
  field_simp
  ring

/-- At the relaxed Ge–O–Ge angle (q·a + p·(π − b))/(p + q), the strain of the planar ring equals p·q·(a + b − π)²/(p + q). -/
theorem strain_at_relaxed_oxygen_angle (a b p q : ℝ) (ha : 0 < a) (hb : 0 < b) (hp : 0 < p) (hq : 0 < q) :
    q * (a - (q * a + p * (π - b)) / (p + q)) ^ 2 + p * (b - (π - (q * a + p * (π - b)) / (p + q))) ^ 2 = p * q * (a + b - π) ^ 2 / (p + q) := by
  field_simp
  ring

/-- The derivative of the relaxed strain p·q·(a + b − π)²/(p + q) with respect to the ideal Ge–O–Ge angle a is 2·p·q·(a + b − π)/(p + q). -/
theorem relaxed_strain_derivative_wrt_ideal_oxygen_angle (a b p q : ℝ) (ha : 0 < a) (hb : 0 < b) (hp : 0 < p) (hq : 0 < q) :
    deriv (fun a ↦ p * q * (a + b - π) ^ 2 / (p + q)) a = 2 * p * q * (a + b - π) / (p + q) := by
  have hder : HasDerivAt (fun a ↦ p * q * (a + b - π) ^ 2 / (p + q)) _ a :=
    (((((hasDerivAt_id' _).add_const b).sub_const π).fun_pow 2).const_mul (p * q)).div_const (p + q)
  rw [hder.deriv]
  ring

/-- In the folded ring, with s2 = m1² + n1² + z1² and each cosine given by the dot product of the two side vectors at its corner divided by s2, the squared half-angle sines (1 − cosA)/2 and (1 − cosB)/2 add up to 1 − z1²/s2. -/
theorem folded_ring_half_angle_sine_squares_sum (m1 n1 z1 s2 cosA cosB : ℝ) (hm1 : 0 < m1) (hn1 : 0 < n1) (hz1 : 0 < z1)
    (es2 : s2 = m1 ^ 2 + n1 ^ 2 + z1 ^ 2)
    (ecosA : cosA = ((-m1) * (-m1) + n1 * (-n1) + z1 * z1) / s2)
    (ecosB : cosB = (m1 * (-m1) + (-n1) * (-n1) + (-z1) * (-z1)) / s2) :
    (1 - cosA) / 2 + (1 - cosB) / 2 = 1 - z1 ^ 2 / s2 := by
  subst ecosB ecosA es2
  ring

end AngularStrainOfAGeO
